import Mathlib

/-!
# Counting single traps in dark-current histograms

The dark-current histogram of MM silicon pixels counts traps, such as gold atoms. Traps are independent, identical and Poisson distributed, m per pixel on average, so a fraction Pₖ = exp(−m)·mᵏ/k! of pixels holds k traps. Each trap emits electrons at mean rate g, and aa = gt is its mean count in time t. BB is the Poisson background rate divided by g, and rr is the read-noise standard deviation in electrons. Neglecting a bounded term, one trap's count has variance F·aa, with F the Fano factor, so the k-trap peak has variance σₖ² = rr² + (BB + kF)·aa. The symbol y means m in the theorem on estimating m, and F elsewhere. For unequal traps, ss is the standard deviation of a factor of mean 1 multiplying a trap's electron and hole emission rates.
-/

open Real

namespace CountingSingleTrapsInDarkCurrent

/-- At m = BB, where traps and background supply equal mean currents, the relative spread √m/(BB + m) of the pixels' mean currents equals 1/(2√BB). -/
theorem nonuniformity_at_equal_trap_and_background_currents (BB : ℝ) (hBB : 0 < BB) :
    √BB / (BB + BB) = 1 / (2 * √BB) := by
  field_simp
  rw [Real.sq_sqrt (by positivity)]
  ring

/-- Let y = m be estimated by the ratio of the numbers of pixels with one trap and with none. The linearised squared relative error (1 − P₀)/(MM·P₀) + (1 − P₁)/(MM·P₁) + 2/MM equals exp(y)·(1 + 1/y)/MM. -/
theorem squared_relative_error_of_mean_trap_number (y MM : ℝ) (hy : 0 < y) (hMM : 0 < MM) :
    (1 - exp (-y)) / (MM * exp (-y)) + (1 - y * exp (-y)) / (MM * y * exp (-y)) + 2 / MM = exp y * (1 + 1 / y) / MM := by
  simp only [Real.exp_add, Real.exp_sub, Real.exp_neg]
  field_simp
  ring

/-- With y the Fano factor, the ratio σ₀²/σ₁² of the variances of the zero-trap and one-trap peaks has the derivative −y·rr²/σ₁⁴ with respect to the mean count per trap aa. -/
theorem deriv_of_peak_variance_ratio (y aa BB rr : ℝ) (hy : 0 < y) (haa : 0 < aa) (hBB : 0 < BB) (hrr : 0 < rr) :
    deriv (fun aa ↦ (rr ^ 2 + BB * aa) / (rr ^ 2 + (BB + y) * aa)) aa = (-y) * rr ^ 2 / (rr ^ 2 + (BB + y) * aa) ^ 2 := by
  have hder : HasDerivAt (fun aa ↦ (rr ^ 2 + BB * aa) / (rr ^ 2 + (BB + y) * aa)) _ aa :=
    (((hasDerivAt_id' _).const_mul BB).const_add (rr ^ 2)).fun_div (((hasDerivAt_id' _).const_mul (BB + y)).const_add (rr ^ 2)) (by positivity)
  rw [hder.deriv]
  ring

/-- Let a trap's mean count be aa·(1 + ss) or aa·(1 − ss) with equal probability, with variance equal to the Fano factor y times the mean in each case. The averaged second moment minus aa², which is the total variance of the count, equals y·aa + ss²·aa². -/
theorem count_variance_for_two_valued_rate_spread (y aa ss : ℝ) (hy : 0 < y) (haa : 0 < aa) (hss : 0 < ss) :
    (y * aa * (1 + ss) + (aa * (1 + ss)) ^ 2 + y * aa * (1 - ss) + (aa * (1 - ss)) ^ 2) / 2 - aa ^ 2 = y * aa + ss ^ 2 * aa ^ 2 := by
  ring

end CountingSingleTrapsInDarkCurrent
